import Mathlib

/-!
# Mean lifetimes of a phosphonic acid on aluminium oxide with one, two or three anchor bonds

A phosphonic acid molecule holds on to aluminium oxide by N = 1, 2 or 3 equivalent P–O–Al anchors. Each closed bond opens independently at constant rate k. While at least one bond is closed, each open anchor recloses at rate xk, so x is the ratio of reclosing rate to opening rate. Both k and x are the same for all N. When the last bond opens, the molecule leaves for good.

Starting fully bound, the mean lifetimes in this model are T₁ = 1/k, T₂ = (3 + x)/(2k) and T₃ = (11 + 7x + 2x²)/(6k). A three-anchor molecule starting with one closed bond has mean lifetime h₁ = (3 + 3x + x²)/(3k). G denotes the gain T₂/T₁. The theorems are algebraic identities between these expressions, which are taken as given, with times in units of 1/k and x > 0.
-/

open Real

namespace MeanLifetimesOfAPhosphonicAcid

/-- The lifetime gain from the third anchor, T₃/T₂ = (2x² + 7x + 11)/(3(x + 3)), equals (2x + 1)/3 plus the remainder 8/(3(x + 3)). -/
theorem third_anchor_gain_as_linear_term_plus_remainder (x : ℝ) (hx : 0 < x) :
    (2 * x ^ 2 + 7 * x + 11) / (3 * (x + 3)) = (2 * x + 1) / 3 + 8 / (3 * (x + 3)) := by
  field_simp
  ring

/-- In units of 1/k, the difference T₃ − h₁ between the mean lifetimes of a three-anchor molecule starting with three closed bonds and starting with one equals (5 + x)/6. -/
theorem lifetime_loss_when_starting_from_one_bond (x : ℝ) (hx : 0 < x) :
    (11 + 7 * x + 2 * x ^ 2) / 6 - (3 + 3 * x + x ^ 2) / 3 = (5 + x) / 6 := by
  ring

/-- With the two-anchor gain G = T₂/T₁ = (3 + x)/2, the three-anchor gain T₃/T₁ = (11 + 7x + 2x²)/6 equals (4G² − 5G + 4)/3. -/
theorem three_anchor_gain_in_terms_of_two_anchor_gain (x G : ℝ) (hx : 0 < x) (eG : G = (3 + x) / 2) :
    (11 + 7 * x + 2 * x ^ 2) / 6 = (4 * G ^ 2 - 5 * G + 4) / 3 := by
  subst eG
  ring

end MeanLifetimesOfAPhosphonicAcid
